import Mathlib

/-!
# Void probability and mean activation count for clustered electrons in an EUV resist

A fixed critical volume of a resist absorbs a Poisson number of extreme-ultraviolet photons with mean x > 0. Each photon gives a Poisson number of activating electrons with mean y > 0, the yield, and each of these electrons produces one chemical conversion, an activation. The cluster sizes are independent of one another and of the photon number. The volume is closed: its activations are exactly those produced by the photons absorbed in it.

Under these premises the number A of activations has the generating function G(z) = ⟨z^A⟩ = exp(x(exp(yz − y) − 1)), where z is the generating variable and ⟨ ⟩ denotes the expectation value. The void probability, the probability of no activation, is P₀ = exp(−x(1 − exp(−y))). The theorems take these two expressions as given and compute their derivatives, with respect to y for P₀ and to z for G.
-/

open Real

namespace VoidProbabilityAndMeanActivationCount

/-- At a fixed mean photon number x, the derivative of the void probability P₀ = exp(−x(1 − exp(−y))) with respect to the yield y is −x·exp(−y)·P₀. -/
theorem deriv_void_probability_wrt_yield (x y : ℝ) (hx : 0 < x) (hy : 0 < y) :
    deriv (fun y ↦ exp ((-x) * (1 - exp (-y)))) y = (-x) * exp (-y) * exp ((-x) * (1 - exp (-y))) := by
  have hder : HasDerivAt (fun y ↦ exp ((-x) * (1 - exp (-y)))) _ y :=
    (((hasDerivAt_id' _).fun_neg.exp.const_sub 1).const_mul (-x)).exp
  rw [hder.deriv]
  ring

/-- The derivative of the generating function G(z) at z = 1, which gives the mean number of activations, equals the mean photon number x times the yield y. -/
theorem deriv_generating_function_at_one_eq_photons_mul_yield (x y : ℝ) (hx : 0 < x) (hy : 0 < y) :
    deriv (fun z ↦ exp (x * (exp (y * (z - 1)) - 1))) 1 = x * y := by
  have hder : HasDerivAt (fun z ↦ exp (x * (exp (y * (z - 1)) - 1))) _ 1 :=
    (((((hasDerivAt_id' _).sub_const 1).const_mul y).exp.sub_const 1).const_mul x).exp
  rw [hder.deriv]
  norm_num

end VoidProbabilityAndMeanActivationCount
